import Mathlib

/-!
# Particle-particle T-matrix and electron addition in the one-electron Hubbard dimer

A spin-down electron is added to a Hubbard dimer (modelling stretched H₂⁺) holding one spin-up bonding electron. The site energy is e0, the hopping ts, the on-site repulsion Us; eb = e0−ts and ea = e0+ts are the bonding and antibonding levels. The frequency w is taken positive and away from poles (ħ = 1, infinitesimals dropped).

Taken as given are the exact spin-down bonding and antibonding self-energies Sb and Sa, and the bare-line particle-particle T-matrix T = Us/(1−Us·Π) = Us+(Us²/2)/(Ω−E−Us/2). Here Π = 1/(2(Ω−E)), Ω is the pair frequency, and E is 2ea (even channel) or ea+eb (odd channel). The ladder self-energy is T/2 at Ω = w+eb. GaT is the spin-down antibonding Green's function.

A Green's function of the form 1/(w−Aa−Rr/(w−Bb)), with Rr > 0, has upper and lower poles wp and wm, separated by Dd, with weights Zp and Zm.
-/

open Real

namespace ParticleParticleTMatrixAndElectron

/-- The mean of the two poles wp and wm, weighted by Zp and Zm, is Aa. -/
theorem two_pole_spectrum_mean (Rr Aa Bb Dd Zm Zp wm wp : ℝ) (hRr : 0 < Rr) (hne : Dd ≠ 0)
    (eDd : Dd = √((Aa - Bb) ^ 2 + 4 * Rr)) (eZm : Zm = (1 - (Aa - Bb) / Dd) / 2)
    (eZp : Zp = (1 + (Aa - Bb) / Dd) / 2) (ewm : wm = (Aa + Bb - Dd) / 2)
    (ewp : wp = (Aa + Bb + Dd) / 2) :
    Zp * wp + Zm * wm = Aa := by
  subst ewp ewm eZp eZm eDd
  field_simp
  ring

/-- The variance of the two-pole spectrum about its mean Aa is Rr. -/
theorem two_pole_spectrum_variance (Rr Aa Bb Dd Zm Zp wm wp : ℝ) (hRr : 0 < Rr) (hne : Dd ≠ 0)
    (eDd : Dd = √((Aa - Bb) ^ 2 + 4 * Rr)) (eZm : Zm = (1 - (Aa - Bb) / Dd) / 2)
    (eZp : Zp = (1 + (Aa - Bb) / Dd) / 2) (ewm : wm = (Aa + Bb - Dd) / 2)
    (ewp : wp = (Aa + Bb + Dd) / 2) :
    Zp * (wp - Aa) ^ 2 + Zm * (wm - Aa) ^ 2 = Rr := by
  subst ewp ewm eZp eZm eDd
  grind

/-- Half the even-channel T-matrix at pair frequency w + eb equals the exact bonding self-energy Sb = Us/2 + (Us²/4)/(w − e0 − 3ts − Us/2). -/
theorem half_even_t_matrix_eq_exact_bonding_self_energy (ts Us w e0 Sb eb : ℝ) (hts : 0 < ts) (hUs : 0 < Us) (hw : 0 < w)
    (hne : w - e0 - 3 * ts - Us / 2 ≠ 0) (hne1 : w + eb - 2 * (e0 + ts) - Us / 2 ≠ 0)
    (eSb : Sb = Us / 2 + Us ^ 2 / 4 / (w - e0 - 3 * ts - Us / 2)) (eeb : eb = e0 - ts) :
    (Us + Us ^ 2 / 2 / (w + eb - 2 * (e0 + ts) - Us / 2)) / 2 = Sb := by
  subst eeb eSb
  ring

/-- Half the odd-channel T-matrix at pair frequency w + eb equals the exact antibonding self-energy Sa = Us/2 + (Us²/4)/(w − e0 − ts − Us/2). -/
theorem half_odd_t_matrix_eq_exact_antibonding_self_energy (ts Us w e0 Sa eb : ℝ) (hts : 0 < ts) (hUs : 0 < Us) (hw : 0 < w)
    (hne : w - e0 - ts - Us / 2 ≠ 0) (hne1 : w + eb - (e0 + ts) - (e0 - ts) - Us / 2 ≠ 0)
    (eSa : Sa = Us / 2 + Us ^ 2 / 4 / (w - e0 - ts - Us / 2)) (eeb : eb = e0 - ts) :
    (Us + Us ^ 2 / 2 / (w + eb - (e0 + ts) - (e0 - ts) - Us / 2)) / 2 = Sa := by
  subst eeb eSa
  ring

/-- The antibonding Green's function GaT = 1/(w − ea − Sa) given by Dyson's equation is the sum of two simple poles, at e0 + ts and e0 + ts + Us, each of weight ½. -/
theorem antibonding_green_function_two_poles_of_weight_half (ts Us w e0 Sa ea GaT : ℝ) (hts : 0 < ts) (hUs : 0 < Us) (hw : 0 < w)
    (hne : w - e0 - ts - Us / 2 ≠ 0) (hne1 : w - ea - Sa ≠ 0) (hne2 : 2 * (w - e0 - ts) ≠ 0)
    (hne3 : 2 * (w - e0 - ts - Us) ≠ 0)
    (eSa : Sa = Us / 2 + Us ^ 2 / 4 / (w - e0 - ts - Us / 2)) (eea : ea = e0 + ts)
    (eGaT : GaT = 1 / (w - ea - Sa)) :
    GaT = 1 / (2 * (w - e0 - ts)) + 1 / (2 * (w - e0 - ts - Us)) := by
  subst eGaT eea eSa
  grind

/-- If the pair energy 2ea in Π is raised by the spin-down Hartree potential Us/2, half the even-channel T-matrix at pair frequency w + eb equals Us/2 + (Us²/4)/(w − e0 − 3ts − Us). Its pole lies Us/2 above that of Sb. -/
theorem bonding_ladder_self_energy_with_hartree_shift (ts Us w e0 eb : ℝ) (hts : 0 < ts) (hUs : 0 < Us) (hw : 0 < w)
    (hne : 1 - Us * (1 / (2 * (w + eb - Us / 2 - 2 * (e0 + ts)))) ≠ 0)
    (hne1 : 2 * (w + eb - Us / 2 - 2 * (e0 + ts)) ≠ 0) (hne2 : w - e0 - 3 * ts - Us ≠ 0)
    (eeb : eb = e0 - ts) :
    Us / (1 - Us * (1 / (2 * (w + eb - Us / 2 - 2 * (e0 + ts))))) / 2 = Us / 2 + Us ^ 2 / 4 / (w - e0 - 3 * ts - Us) := by
  subst eeb
  grind

end ParticleParticleTMatrixAndElectron
